import Mathlib

/-!
# Germanium fraction and growth rate in SiH₄/GeH₄ deposition

Si₁₋ₓGeₓ grows steadily from SiH₄ (S) and GeH₄ (G), ideal gases each adsorbing irreversibly on two free sites with coverage- and composition-independent sticking coefficient s. With surface pressures p, molecular masses M and R = p_G/p_S, the model gives x/(1−x) = uu = mz·R, where mz = (s_G/s_S)√(M_S/M_G). The germane fraction is yy = R/(1+R).

H₂ desorbs with flux ν(1−θ)², θ being the free-site fraction. With zz the bare-surface deposition flux divided by ν/2, θ = 1/(1+√zz) and the deposition flux is (ν/2)·zz/(1+√zz)².

Arrhenius sticking with activation energies E gives uu = bb·exp(ee/tt), with temperature tt, ee = (E_S−E_G)/k_B, and bb the high-temperature limit of uu at fixed R.

In a well-mixed isothermal reactor, dd is the Damköhler number (silane consumed over silane flowing out), and x/(1−x) is m_eff = mz(1+dd)/(1+mz·dd) times the germane-to-silane feed ratio.
-/

open Real

namespace GermaniumFractionAndGrowthRateIn

/-- The linear approximation x ≈ uu exceeds the germanium fraction x = uu/(1+uu) by the relative amount (uu − x)/x = uu. -/
theorem linear_law_relative_overshoot (uu : ℝ) (huu : 0 < uu) :
    (uu - uu / (1 + uu)) / (uu / (1 + uu)) = uu := by
  field_simp
  ring

/-- The germanium fraction x = uu/(1+uu) has the logarithmic sensitivity uu·dx/duu = x(1−x). -/
theorem germanium_fraction_logarithmic_sensitivity (uu : ℝ) (huu : 0 < uu) :
    uu * deriv (fun uu ↦ uu / (1 + uu)) uu = uu / (1 + uu) * (1 - uu / (1 + uu)) := by
  have hder : HasDerivAt (fun uu ↦ uu / (1 + uu)) _ uu :=
    (hasDerivAt_id' _).fun_div ((hasDerivAt_id' _).const_add 1) (by positivity)
  rw [hder.deriv]
  field_simp

/-- With the odds uu = mz·yy/(1−yy), the germanium fraction uu/(1+uu) of the film equals mz·yy/(1 + (mz−1)·yy). -/
theorem germanium_fraction_in_terms_of_germane_fraction (mz yy : ℝ) (hmz : 0 < mz) (hyy : 0 < yy) (hne : 1 + mz * yy / (1 - yy) ≠ 0)
    (hne1 : 1 - yy ≠ 0) (hne2 : 1 + (mz - 1) * yy ≠ 0) :
    mz * yy / (1 - yy) / (1 + mz * yy / (1 - yy)) = mz * yy / (1 + (mz - 1) * yy) := by
  field_simp
  ring

/-- At fixed germane fraction yy, the derivative of the germanium fraction with respect to the selectivity mz, taken at mz = 1, is yy(1−yy). -/
theorem germanium_fraction_deriv_selectivity_at_one (yy : ℝ) (hyy : 0 < yy) (hne : 1 + (1 - 1) * yy ≠ 0) :
    deriv (fun mz ↦ mz * yy / (1 + (mz - 1) * yy)) 1 = yy * (1 - yy) := by
  have hder : HasDerivAt (fun mz ↦ mz * yy / (1 + (mz - 1) * yy)) _ 1 :=
    ((hasDerivAt_id' _).mul_const yy).fun_div ((((hasDerivAt_id' _).sub_const 1).mul_const yy).const_add 1) (by positivity)
  rw [hder.deriv]
  ring

/-- At fixed mz, the derivative of the film's germanium fraction with respect to the germane fraction yy is mz/(1 + (mz−1)·yy)². -/
theorem germanium_fraction_deriv_germane_fraction (mz yy : ℝ) (hmz : 0 < mz) (hyy : 0 < yy) (hne : 1 + (mz - 1) * yy ≠ 0)
    (hne1 : (1 + (mz - 1) * yy) ^ 2 ≠ 0) :
    deriv (fun yy ↦ mz * yy / (1 + (mz - 1) * yy)) yy = mz / (1 + (mz - 1) * yy) ^ 2 := by
  have hder : HasDerivAt (fun yy ↦ mz * yy / (1 + (mz - 1) * yy)) _ yy :=
    ((hasDerivAt_id' _).const_mul mz).fun_div (((hasDerivAt_id' _).const_mul (mz - 1)).const_add 1) hne
  rw [hder.deriv]
  ring

/-- The logarithmic derivative of the reduced deposition flux zz/(1+√zz)² with respect to ln zz equals the free-site fraction 1/(1+√zz). -/
theorem deposition_flux_log_slope_eq_free_site_fraction (zz : ℝ) (hzz : 0 < zz) :
    zz * deriv (fun zz ↦ log (zz / (1 + √zz) ^ 2)) zz = 1 / (1 + √zz) := by
  have hder : HasDerivAt (fun zz ↦ log (zz / (1 + √zz) ^ 2)) _ zz :=
    ((hasDerivAt_id' _).fun_div ((((hasDerivAt_id' _).sqrt (by positivity)).const_add 1).fun_pow 2) (by positivity)).log (by positivity)
  rw [hder.deriv]
  grind

/-- With the odds bb·exp(ee/tt) and constant bb and ee, the derivative of the germanium fraction x with respect to the temperature tt is −x(1−x)·ee/tt². -/
theorem germanium_fraction_deriv_temperature (bb ee tt : ℝ) (hbb : 0 < bb) (hee : 0 < ee) (htt : 0 < tt) :
    deriv (fun tt ↦ bb * exp (ee / tt) / (1 + bb * exp (ee / tt))) tt = (-bb) * exp (ee / tt) / (1 + bb * exp (ee / tt)) * (1 - bb * exp (ee / tt) / (1 + bb * exp (ee / tt))) * ee / tt ^ 2 := by
  have hder : HasDerivAt (fun tt ↦ bb * exp (ee / tt) / (1 + bb * exp (ee / tt))) _ tt :=
    (((hasDerivAt_const _ ee).fun_div (hasDerivAt_id' _) (by positivity)).exp.const_mul bb).fun_div ((((hasDerivAt_const _ ee).fun_div (hasDerivAt_id' _) (by positivity)).exp.const_mul bb).const_add 1) (by positivity)
  rw [hder.deriv]
  field_simp
  ring

/-- With gas depletion, the relative shortfall of the effective selectivity, 1 − m_eff/mz = 1 − (1+dd)/(1+mz·dd), equals (mz−1)·dd/(1+mz·dd). -/
theorem effective_selectivity_relative_shortfall (mz dd : ℝ) (hmz : 0 < mz) (hdd : 0 < dd) :
    1 - (1 + dd) / (1 + mz * dd) = (mz - 1) * dd / (1 + mz * dd) := by
  field_simp
  ring

end GermaniumFractionAndGrowthRateIn
